import Mathlib

/-!
# Coma and the image shift of gratings with different pitches

A microscope with coma images thin, periodic line gratings under coherent, normally incident light in air. The coma adds the optical path q(3ρ³ − 2ρ)cos θ, where ρ is the pupil radius relative to the pupil edge and θ is the angle from the +x direction, perpendicular to the lines. The length q is the path error at ρ = 1, θ = 0. The first diffraction order crosses the pupil at ρ = r, the second at 2r, both on the +x side.

Two gratings a and b have pitches pa and pb; w is the wavelength and g the numerical aperture. Their lines are half a pitch wide and reflect a different power than the spaces, and only the orders 0 and ±1 form each image. The fundamental of an image is then taken to shift by −(q/g)(3ρ² − 2) along +x, on the target scale, with ρ = w/(pa·g) or w/(pb·g).
-/

open Real

namespace ComaAndTheImageShiftOf

/-- The path error from coma at the second diffraction order minus that at the first is q(21r³ − 2r). -/
theorem coma_path_difference_second_first_order (q r : ℝ) (hq : 0 < q) (hr : 0 < r) :
    q * (3 * (2 * r) ^ 3 - 2 * (2 * r)) - q * (3 * r ^ 3 - 2 * r) = q * (21 * r ^ 3 - 2 * r) := by
  ring

/-- The coma shift of grating a minus that of grating b equals 3qw²(1/pb² − 1/pa²)/g³. -/
theorem coma_shift_difference_of_two_pitches (q g w pa pb : ℝ) (hq : 0 < q) (hg : 0 < g) (hw : 0 < w) (hpa : 0 < pa) (hpb : 0 < pb) :
    (-(q / g)) * (3 * (w / (pa * g)) ^ 2 - 2) + q / g * (3 * (w / (pb * g)) ^ 2 - 2) = 3 * q * w ^ 2 * (1 / pb ^ 2 - 1 / pa ^ 2) / g ^ 3 := by
  ring

end ComaAndTheImageShiftOf
